import Mathlib

/-!
# Hall coefficient of a two-carrier conductor with unequal densities

A conductor has one group of electrons and one group of holes, with densities ne and ph and positive mobilities ue and uh that do not depend on the magnetic field. The current flows perpendicular to the field. In the weak-field limit the Hall coefficient is R_H = (ph·uh² − ne·ue²) / (e·(ph·uh + ne·ue)²), where e > 0 is the elementary charge and holes alone give a positive sign.

The mean density is n = (ne + ph)/2, the relative imbalance is d = (ph − ne)/(ph + ne), and the mobility contrast is r = (uh − ue)/(uh + ue). In these variables e·n·R_H = (r + d·(1 + r²)/2) / (1 + d·r)².
-/

open Real

namespace HallCoefficientOfATwoCarrier

/-- At equal electron and hole densities (d = 0), the derivative of e·n·R_H with respect to the imbalance d, at fixed mobility contrast r, is (1 − 3r²)/2. -/
theorem deriv_hall_coefficient_at_equal_densities (r : ℝ) (hne : (1 + 0 * r) ^ 2 ≠ 0) :
    deriv (fun d ↦ (r + d * (1 + r ^ 2) / 2) / (1 + d * r) ^ 2) 0 = (1 - 3 * r ^ 2) / 2 := by
  have hder : HasDerivAt (fun d ↦ (r + d * (1 + r ^ 2) / 2) / (1 + d * r) ^ 2) _ 0 :=
    ((((hasDerivAt_id' _).mul_const (1 + r ^ 2)).div_const 2).const_add r).fun_div ((((hasDerivAt_id' _).mul_const r).const_add 1).fun_pow 2) (by positivity)
  rw [hder.deriv]
  ring

/-- The square of ph·uh + ne·ue (the conductivity divided by e), minus the hole density times the numerator ph·uh² − ne·ue² of the Hall coefficient, equals ne·ue·(2·ph·uh + (ne + ph)·ue). -/
theorem conductivity_sq_sub_hole_density_mul_hall_numerator (uh ue ph ne : ℝ) (huh : 0 < uh) (hue : 0 < ue) (hph : 0 < ph) (hne : 0 < ne) :
    (ph * uh + ne * ue) ^ 2 - ph * (ph * uh ^ 2 - ne * ue ^ 2) = ne * ue * (2 * ph * uh + (ne + ph) * ue) := by
  ring

end HallCoefficientOfATwoCarrier
